import Mathlib

/-!
# Etch rate versus slope from an eroded silicon corner

A square convex silicon corner is etched in Cl₂/Ar under uniform vertical flux. The surface height h(x,t) is assumed to obey ∂h/∂t + H(∂h/∂x) = 0, where the descent rate H depends only on the local slope. After the etch time taus, the curved part of the model depth-loss profile d = −h is the parabola d(x) = Ds − pms·x + x²/(2·Ls). Here Ds is the depth loss at x = 0, pms is the surface slope ∂h/∂x there, and Ls is the length 1/d″(x). The symbol ps denotes a surface slope, xs the horizontal distance from the original wall, and ts the time. The corner erodes self-similarly, h(xs,ts) = −(ts/taus)·d(xs·taus/ts). Where the smooth profile has slope ps, the intercept d(x) + ps·x of its tangent equals taus·H(ps). All these quantities are taken positive.
-/

open Real

namespace EtchRateVersusSlopeFromAn

/-- At x = Ls·(pms − ps), where the parabolic profile has surface slope ps, the tangent intercept d(x) + ps·x equals Ds − Ls·(pms − ps)²/2. -/
theorem tangent_intercept_of_parabolic_profile (Ds Ls ps pms : ℝ) (hDs : 0 < Ds) (hLs : 0 < Ls) (hps : 0 < ps) (hpms : 0 < pms) :
    Ds - pms * (Ls * (pms - ps)) + (Ls * (pms - ps)) ^ 2 / (2 * Ls) + ps * (Ls * (pms - ps)) = Ds - Ls * (pms - ps) ^ 2 / 2 := by
  field_simp
  ring

/-- For positive position xs and time ts, the self-similar surface h = −(ts/taus)·d(xs·taus/ts) built from the parabola d satisfies ∂h/∂ts = −H(∂h/∂xs) with the rate law H(p) = [Ds − Ls·(pms − p)²/2]/taus. -/
theorem self_similar_parabola_solves_etch_equation (Ds Ls pms xs ts taus : ℝ) (hDs : 0 < Ds) (hLs : 0 < Ls) (hpms : 0 < pms) (hxs : 0 < xs)
    (hts : 0 < ts) (htaus : 0 < taus) :
    deriv (fun ts ↦ (-(ts / taus)) * (Ds - pms * (xs * taus / ts) + (xs * taus / ts) ^ 2 / (2 * Ls))) ts = (-(Ds - Ls * (pms - deriv (fun xs ↦ (-(ts / taus)) * (Ds - pms * (xs * taus / ts) + (xs * taus / ts) ^ 2 / (2 * Ls))) xs) ^ 2 / 2)) / taus := by
  have hder1 : HasDerivAt (fun ts ↦ (-(ts / taus)) * (Ds - pms * (xs * taus / ts) + (xs * taus / ts) ^ 2 / (2 * Ls))) _ ts :=
    ((hasDerivAt_id' _).div_const taus).fun_neg.fun_mul (((((hasDerivAt_const _ (xs * taus)).fun_div (hasDerivAt_id' _) (by positivity)).const_mul pms).const_sub Ds).fun_add ((((hasDerivAt_const _ (xs * taus)).fun_div (hasDerivAt_id' _) (by positivity)).fun_pow 2).div_const (2 * Ls)))
  have hder2 : HasDerivAt (fun xs ↦ (-(ts / taus)) * (Ds - pms * (xs * taus / ts) + (xs * taus / ts) ^ 2 / (2 * Ls))) _ xs :=
    ((((((hasDerivAt_id' _).mul_const taus).div_const ts).const_mul pms).const_sub Ds).fun_add (((((hasDerivAt_id' _).mul_const taus).div_const ts).fun_pow 2).div_const (2 * Ls))).const_mul (-(ts / taus))
  rw [hder1.deriv, hder2.deriv]
  grind

end EtchRateVersusSlopeFromAn
